import Mathlib

/-!
# Periodic defect concentration and cluster yield under a pulsed ion beam

An ion beam is alternately on for t_on and off for t_off. Mobile defects, with locally uniform concentration C, are generated at rate G during pulses and anneal with constant lifetime τ: dC/dt = G − C/τ (on), −C/τ (off). Stable clusters form at rate KC²; the resulting defect loss is neglected, and C is periodic.

Here x = t_on/τ, y = t_off/τ, ea = exp(−x), eb = exp(−y); w is the time since the current pulse or pause began, divided by τ. C/(Gτ) is uon during a pulse, uoff during a pause, ustart at pulse start and uend at pulse end. The yield (clusters per defect generated) divided by the continuous-beam yield KGτ² is fsym; finfsym is its long-pause plateau, and fminsym its floor, counting just clusters formed during a pulse starting without defects. These three closed forms are taken as given.
-/

open Real

namespace PeriodicDefectConcentrationAndClusterYield

/-- During a pulse, the scaled concentration uon = 1 − exp(−w) + ustart·exp(−w) has derivative 1 − uon with respect to w. This is the balance of generation and annealing with the beam on. -/
theorem pulse_profile_satisfies_beam_on_balance (x y w eb ea uend ustart uon : ℝ) (hx : 0 < x) (hy : 0 < y) (hw : 0 < w)
    (hne : 1 - ea * eb ≠ 0) (hne1 : 1 - exp (-x) * exp (-y) ≠ 0) (eeb : eb = exp (-y))
    (eea : ea = exp (-x)) (euend : uend = (1 - ea) / (1 - ea * eb))
    (eustart : ustart = eb * uend) (euon : uon = 1 - exp (-w) + ustart * exp (-w)) :
    deriv (fun w ↦ 1 - exp (-w) + exp (-y) * ((1 - exp (-x)) / (1 - exp (-x) * exp (-y))) * exp (-w)) w = 1 - uon := by
  subst euon eustart euend eea eeb
  have hder : HasDerivAt (fun w ↦ 1 - exp (-w) + exp (-y) * ((1 - exp (-x)) / (1 - exp (-x) * exp (-y))) * exp (-w)) _ w :=
    ((hasDerivAt_id' _).fun_neg.exp.const_sub 1).fun_add ((hasDerivAt_id' _).fun_neg.exp.const_mul (exp (-y) * ((1 - exp (-x)) / (1 - exp (-x) * exp (-y)))))
  rw [hder.deriv]
  ring

/-- During a pause, the scaled concentration uoff = uend·exp(−w) has derivative −uoff with respect to w. This is the balance with annealing alone. -/
theorem pause_profile_satisfies_beam_off_balance (x y w ea eb uend uoff : ℝ) (hx : 0 < x) (hy : 0 < y) (hw : 0 < w)
    (hne : 1 - ea * eb ≠ 0) (hne1 : 1 - exp (-x) * exp (-y) ≠ 0) (eea : ea = exp (-x))
    (eeb : eb = exp (-y)) (euend : uend = (1 - ea) / (1 - ea * eb))
    (euoff : uoff = uend * exp (-w)) :
    deriv (fun w ↦ (1 - exp (-x)) / (1 - exp (-x) * exp (-y)) * exp (-w)) w = -uoff := by
  subst euoff euend eeb eea
  have hder : HasDerivAt (fun w ↦ (1 - exp (-x)) / (1 - exp (-x) * exp (-y)) * exp (-w)) _ w :=
    (hasDerivAt_id' _).fun_neg.exp.const_mul ((1 - exp (-x)) / (1 - exp (-x) * exp (-y)))
  rw [hder.deriv]
  ring

/-- With uend = (1 − ea)/(1 − ea·eb), the beam-on profile that starts from eb·uend reaches uend at the end of the pulse, w = x. -/
theorem pulse_profile_ends_at_uend (x y ea eb uend : ℝ) (hx : 0 < x) (hy : 0 < y) (hne : 1 - ea * eb ≠ 0)
    (hne1 : 1 - exp (-x) * exp (-y) ≠ 0) (eea : ea = exp (-x)) (eeb : eb = exp (-y))
    (euend : uend = (1 - ea) / (1 - ea * eb)) :
    1 - exp (-x) + exp (-y) * ((1 - exp (-x)) / (1 - exp (-x) * exp (-y))) * exp (-x) = uend := by
  subst euend eeb eea
  field_simp
  ring

/-- The beam-off profile at the end of the pause, w = y, equals the beam-on profile at the start of the pulse, w = 0. -/
theorem pause_end_matches_pulse_start (x y : ℝ) (hx : 0 < x) (hy : 0 < y) (hne : 1 - exp (-x) * exp (-y) ≠ 0) :
    (1 - exp (-x)) / (1 - exp (-x) * exp (-y)) * exp (-y) = 1 - exp (-0) + exp (-y) * ((1 - exp (-x)) / (1 - exp (-x) * exp (-y))) * exp (-0) := by
  simp
  ring

/-- In the periodic state, the scaled concentration rises over one pulse by uend − ustart = (1 − ea)(1 − eb)/(1 − ea·eb). -/
theorem concentration_rise_during_pulse (x y ea eb uend ustart : ℝ) (hx : 0 < x) (hy : 0 < y) (hne : 1 - ea * eb ≠ 0)
    (eea : ea = exp (-x)) (eeb : eb = exp (-y)) (euend : uend = (1 - ea) / (1 - ea * eb))
    (eustart : ustart = eb * uend) :
    uend - ustart = (1 - ea) * (1 - eb) / (1 - ea * eb) := by
  subst eustart euend eeb eea
  ring

/-- For a pause of zero length, y = 0, the formula for the relative yield gives 1, the value for a continuous beam. -/
theorem relative_yield_is_one_without_pause (x : ℝ) (hx : 0 < x) (hne : x * (1 - exp (-x) * exp (-0)) ≠ 0) :
    1 - (1 - exp (-x)) * (1 - exp (-0)) / (x * (1 - exp (-x) * exp (-0))) = 1 := by
  norm_num

/-- The long-pause plateau of the relative yield exceeds the floor by (1 − ea)²/(2x). -/
theorem yield_plateau_minus_floor (x ea finfsym fminsym : ℝ) (hx : 0 < x) (eea : ea = exp (-x))
    (efinfsym : finfsym = 1 - (1 - ea) / x)
    (efminsym : fminsym = 1 - 2 * (1 - ea) / x + (1 - ea ^ 2) / (2 * x)) :
    finfsym - fminsym = (1 - ea) ^ 2 / (2 * x) := by
  subst efminsym efinfsym eea
  ring

/-- The relative yield exceeds its long-pause plateau by (1 − ea)²·eb/[x(1 − ea·eb)]. -/
theorem relative_yield_minus_plateau (x y ea eb finfsym fsym : ℝ) (hx : 0 < x) (hy : 0 < y) (hne : x * (1 - ea * eb) ≠ 0)
    (eea : ea = exp (-x)) (eeb : eb = exp (-y)) (efinfsym : finfsym = 1 - (1 - ea) / x)
    (efsym : fsym = 1 - (1 - ea) * (1 - eb) / (x * (1 - ea * eb))) :
    fsym - finfsym = (1 - ea) ^ 2 * eb / (x * (1 - ea * eb)) := by
  subst efsym efinfsym eeb eea
  grind

end PeriodicDefectConcentrationAndClusterYield
